import Mathlib

/-!
# Pressure decay of a virtual leak from viscous to molecular flow

A cavity of volume V holds ideal gas at uniform pressure p, initially q0, and vents through a long capillary (diameter D, length L) to zero outlet pressure. The flow is isothermal and quasi-steady, without outgassing. The throughput is modelled as a free-molecular plus a laminar term, so V·dp/dt = −(Cx + aa·p)·p. Here Cx = πD³v̄/(12L) is the molecular conductance and aa = πD⁴/(256ηL) the viscous coefficient, with v̄ the mean molecular speed and η the constant viscosity. The two terms are equal at p* = Cx/aa.

In the theorems, x = t/τ is time in units of τ = V/Cx, and Bx = aa·q0/Cx = q0/p*. The solution p = q0/((1 + Bx)·exp(x) − Bx) is taken as given. Its local decay exponent is n = −d ln p/d ln t = −x·d ln p/dx. The comments abbreviate b = Bx/(1 + Bx).
-/

open Real

namespace PressureDecayOfAVirtualLeak

/-- The two expressions for the cavity pressure, Cx·q0·exp(−x)/(Cx + aa·q0·(1 − exp(−x))) and q0/((1 + aa·q0/Cx)·exp(x) − aa·q0/Cx), are equal. -/
theorem cavity_pressure_two_forms_agree (x Cx aa q0 : ℝ) (hx : 0 < x) (hCx : 0 < Cx) (haa : 0 < aa) (hq0 : 0 < q0)
    (hne : Cx + aa * q0 * (1 - exp (-x)) ≠ 0)
    (hne1 : (1 + aa * q0 / Cx) * exp x - aa * q0 / Cx ≠ 0) :
    Cx * q0 * exp (-x) / (Cx + aa * q0 * (1 - exp (-x))) = q0 / ((1 + aa * q0 / Cx) * exp x - aa * q0 / Cx) := by
  simp only [Real.exp_add, Real.exp_sub, Real.exp_neg]
  field_simp
  ring

/-- For the cavity pressure p = q0/((1 + Bx)·exp(x) − Bx), the local decay exponent −x·d ln p/dx equals x/(1 − b·exp(−x)). -/
theorem local_decay_exponent_closed_form (x q0 Bx : ℝ) (hx : 0 < x) (hq0 : 0 < q0) (hBx : 0 < Bx)
    (hne : (1 + Bx) * exp x - Bx ≠ 0) (hne1 : 1 - Bx / (1 + Bx) * exp (-x) ≠ 0) :
    (-x) * deriv (fun x ↦ log (q0 / ((1 + Bx) * exp x - Bx))) x = x / (1 - Bx / (1 + Bx) * exp (-x)) := by
  have hder : HasDerivAt (fun x ↦ log (q0 / ((1 + Bx) * exp x - Bx))) _ x :=
    ((hasDerivAt_const _ q0).fun_div (((hasDerivAt_id' _).exp.const_mul (1 + Bx)).sub_const Bx) hne).log (by positivity)
  rw [hder.deriv]
  simp only [Real.exp_add, Real.exp_sub, Real.exp_neg]
  field_simp
  ring

/-- With the pressure ratio p/p* written as Bx/((1 + Bx)·exp(x) − Bx), the expression x·(1 + p/p*) equals x/(1 − b·exp(−x)), the closed form of the local decay exponent. -/
theorem decay_exponent_pressure_form_eq_closed_form (x Bx : ℝ) (hx : 0 < x) (hBx : 0 < Bx) (hne : (1 + Bx) * exp x - Bx ≠ 0)
    (hne1 : 1 - Bx / (1 + Bx) * exp (-x) ≠ 0) :
    x * (1 + Bx / ((1 + Bx) * exp x - Bx)) = x / (1 - Bx / (1 + Bx) * exp (-x)) := by
  simp only [Real.exp_add, Real.exp_sub, Real.exp_neg]
  field_simp
  ring

/-- The derivative of the local decay exponent n = x/(1 − b·exp(−x)) with respect to the scaled time x is (1 − b·(1 + x)·exp(−x))/(1 − b·exp(−x))². -/
theorem decay_exponent_derivative_in_scaled_time (x Bx : ℝ) (hx : 0 < x) (hBx : 0 < Bx) (hne : 1 - Bx / (1 + Bx) * exp (-x) ≠ 0)
    (hne1 : (1 - Bx / (1 + Bx) * exp (-x)) ^ 2 ≠ 0) :
    deriv (fun x ↦ x / (1 - Bx / (1 + Bx) * exp (-x))) x = (1 - Bx / (1 + Bx) * (1 + x) * exp (-x)) / (1 - Bx / (1 + Bx) * exp (-x)) ^ 2 := by
  have hder : HasDerivAt (fun x ↦ x / (1 - Bx / (1 + Bx) * exp (-x))) _ x :=
    (hasDerivAt_id' _).fun_div (((hasDerivAt_id' _).fun_neg.exp.const_mul (Bx / (1 + Bx))).const_sub 1) hne
  rw [hder.deriv]
  ring

end PressureDecayOfAVirtualLeak
